import Mathlib

/-!
# Meniscus length and water activity in a trench with dissolved residue

Water condenses in a long trench with parallel walls and dissolves a fixed amount of involatile residue. In cross-section the meniscus is a circular arc whose chord is the trench width. The symbol b is half the angle, in radians, that the arc subtends at its centre, and b / sin b is the arc length divided by the trench width.

The liquid is treated as an ideal solution of n moles of water and nu moles of dissolved residue particles. Its water activity is the mole fraction n / (n + nu). The sum n · log(n / (n + nu)) + nu · log(nu / (n + nu)) is the Gibbs energy of mixing divided by RT, where R is the gas constant, T is the fixed temperature and log is the natural logarithm.
-/

open Real

namespace MeniscusLengthAndWaterActivityIn

/-- The derivative of the meniscus arc length, divided by the trench width, with respect to the half-angle b is (sin b − b cos b) / sin² b. -/
theorem deriv_meniscus_length_div_width (b : ℝ) (hb : 0 < b) (hne : sin b ≠ 0) (hne1 : (sin b) ^ 2 ≠ 0) :
    deriv (fun b ↦ b / sin b) b = (sin b - b * cos b) / (sin b) ^ 2 := by
  have hder : HasDerivAt (fun b ↦ b / sin b) _ b :=
    (hasDerivAt_id' _).fun_div (hasDerivAt_id' _).sin hne
  rw [hder.deriv]
  ring

/-- For an ideal solution with a fixed amount of residue, the derivative of the Gibbs energy of mixing, divided by RT, with respect to the amount of water n is the logarithm of the water activity. -/
theorem deriv_ideal_mixing_gibbs_eq_log_water_activity (n nu : ℝ) (hn : 0 < n) (hnu : 0 < nu) :
    deriv (fun n ↦ n * log (n / (n + nu)) + nu * log (nu / (n + nu))) n = log (n / (n + nu)) := by
  have hder : HasDerivAt (fun n ↦ n * log (n / (n + nu)) + nu * log (nu / (n + nu))) _ n :=
    ((hasDerivAt_id' _).fun_mul (((hasDerivAt_id' _).fun_div ((hasDerivAt_id' _).add_const nu) (by positivity)).log (by positivity))).fun_add ((((hasDerivAt_const _ nu).fun_div ((hasDerivAt_id' _).add_const nu) (by positivity)).log (by positivity)).const_mul nu)
  rw [hder.deriv]
  field_simp
  ring

end MeniscusLengthAndWaterActivityIn
